import Mathlib

/-!
# Vacancy in germanium: effective correlation energy, and V⁺ after a light pulse

In a model germanium vacancy, nn electrons (0 for V⁺⁺, 1 for V⁺, 2 for V⁰) occupy one orbital. One electron in the undistorted level has energy ee above the valence band edge; two repel with energy uu. Each couples linearly, with force ff, to a tetragonal distortion qq of stiffness kk. The energy is nn·ee + uu·nn(nn − 1)/2 − nn·ff·qq + kk·qq²/2. Its value at qq = nn·ff/kk is the relaxed energy erel.

A light pulse leaves every vacancy as V⁺. Afterwards only V⁺ and V⁰ are kept, exchanging carriers with the valence band alone: V⁺ becomes V⁰ at constant rate ra, and V⁰ returns to V⁺ by hole capture at constant rate ca. The share of V⁺ at time ta after the pulse is fa. The theorems take ee, uu, ff, kk, nn, ra, ca and ta positive.
-/

open Real

namespace VacancyInGermaniumEffectiveCorrelationEnergy

/-- The derivative of the vacancy's energy with respect to the distortion vanishes at qq = nn·ff/kk. -/
theorem energy_stationary_at_relaxed_distortion (ee uu ff kk nn : ℝ) (hee : 0 < ee) (huu : 0 < uu) (hff : 0 < ff) (hkk : 0 < kk)
    (hnn : 0 < nn) :
    deriv (fun qq ↦ nn * ee + uu * nn * (nn - 1) / 2 - nn * ff * qq + kk * qq ^ 2 / 2) (nn * ff / kk) = 0 := by
  have hder : HasDerivAt (fun qq ↦ nn * ee + uu * nn * (nn - 1) / 2 - nn * ff * qq + kk * qq ^ 2 / 2) _ (nn * ff / kk) :=
    (((hasDerivAt_id' _).const_mul (nn * ff)).const_sub (nn * ee + uu * nn * (nn - 1) / 2)).fun_add ((((hasDerivAt_id' _).fun_pow 2).const_mul kk).div_const 2)
  rw [hder.deriv]
  grind

/-- At the distortion nn·ff/kk, the energy of the vacancy with nn electrons is nn·ee + uu·nn(nn − 1)/2 − nn²·ff²/(2·kk). -/
theorem relaxed_energy_formula (ee uu ff kk nn erel : ℝ) (hee : 0 < ee) (huu : 0 < uu) (hff : 0 < ff) (hkk : 0 < kk)
    (hnn : 0 < nn)
    (eerel : erel = nn * ee + uu * nn * (nn - 1) / 2 - nn * ff * (nn * ff / kk) + kk * (nn * ff / kk) ^ 2 / 2) :
    erel = nn * ee + uu * nn * (nn - 1) / 2 - nn ^ 2 * ff ^ 2 / (2 * kk) := by
  subst eerel
  field_simp
  ring

/-- The effective correlation energy, the sum of the relaxed energies of V⁺⁺ and V⁰ minus twice that of V⁺, equals uu − ff²/kk. -/
theorem effective_correlation_energy_formula (ee uu ff kk : ℝ) (hee : 0 < ee) (huu : 0 < uu) (hff : 0 < ff) (hkk : 0 < kk) :
    0 * ee + uu * 0 * (0 - 1) / 2 - 0 * ff * (0 * ff / kk) + kk * (0 * ff / kk) ^ 2 / 2 + (2 * ee + uu * 2 * (2 - 1) / 2 - 2 * ff * (2 * ff / kk) + kk * (2 * ff / kk) ^ 2 / 2) - 2 * (1 * ee + uu * 1 * (1 - 1) / 2 - 1 * ff * (1 * ff / kk) + kk * (1 * ff / kk) ^ 2 / 2) = uu - ff ^ 2 / kk := by
  field_simp
  ring

/-- The relaxed energy of V⁺ minus that of V⁺⁺ equals ee − ff²/(2·kk). -/
theorem relaxed_energy_to_add_first_electron (ee uu ff kk : ℝ) (hee : 0 < ee) (huu : 0 < uu) (hff : 0 < ff) (hkk : 0 < kk) :
    1 * ee + uu * 1 * (1 - 1) / 2 - 1 * ff * (1 * ff / kk) + kk * (1 * ff / kk) ^ 2 / 2 - (0 * ee + uu * 0 * (0 - 1) / 2 - 0 * ff * (0 * ff / kk) + kk * (0 * ff / kk) ^ 2 / 2) = ee - ff ^ 2 / (2 * kk) := by
  field_simp
  ring

/-- The relaxed energy of V⁰ minus that of V⁺ equals ee + uu − 3·ff²/(2·kk). -/
theorem relaxed_energy_to_add_second_electron (ee uu ff kk : ℝ) (hee : 0 < ee) (huu : 0 < uu) (hff : 0 < ff) (hkk : 0 < kk) :
    2 * ee + uu * 2 * (2 - 1) / 2 - 2 * ff * (2 * ff / kk) + kk * (2 * ff / kk) ^ 2 / 2 - (1 * ee + uu * 1 * (1 - 1) / 2 - 1 * ff * (1 * ff / kk) + kk * (1 * ff / kk) ^ 2 / 2) = ee + uu - 3 * ff ^ 2 / (2 * kk) := by
  field_simp
  ring

/-- At every time ta > 0, the share of V⁺ given by fa = ca/(ra + ca) + (1 − ca/(ra + ca))·exp(−(ra + ca)·ta) satisfies the rate equation d(fa)/d(ta) = −ra·fa + ca·(1 − fa). -/
theorem v_plus_share_satisfies_rate_equation (ra ca ta fa : ℝ) (hra : 0 < ra) (hca : 0 < ca) (hta : 0 < ta)
    (efa : fa = ca / (ra + ca) + (1 - ca / (ra + ca)) * exp ((-(ra + ca)) * ta)) :
    deriv (fun ta ↦ ca / (ra + ca) + (1 - ca / (ra + ca)) * exp ((-(ra + ca)) * ta)) ta = (-ra) * fa + ca * (1 - fa) := by
  subst efa
  have hder : HasDerivAt (fun ta ↦ ca / (ra + ca) + (1 - ca / (ra + ca)) * exp ((-(ra + ca)) * ta)) _ ta :=
    (((hasDerivAt_id' _).const_mul (-(ra + ca))).exp.const_mul (1 - ca / (ra + ca))).const_add (ca / (ra + ca))
  rw [hder.deriv]
  field_simp
  ring

/-- The same expression for the share of V⁺ equals 1 at time zero, when the pulse ends. -/
theorem v_plus_share_is_one_at_end_of_pulse (ra ca : ℝ) (hra : 0 < ra) (hca : 0 < ca) :
    ca / (ra + ca) + (1 - ca / (ra + ca)) * exp ((-(ra + ca)) * 0) = 1 := by
  norm_num

end VacancyInGermaniumEffectiveCorrelationEnergy
